import Mathlib

/-!
# Charge relaxation at the interface of a leaky insulator bilayer

Two insulating layers lie between a gate and a semiconductor, layer 1 at the gate and layer 2 at the semiconductor. They have absolute permittivities a1, a2, conductivities g1, g2 and thicknesses d1, d2. Conduction is ohmic, and the layers contain no space charge. From time zero a constant potential drop U lies across the bilayer, whose inner interface is initially uncharged. The interface charge per area is qt at the moment time, qinf in the long-time limit, and q when it is an arbitrary given value. Fields are positive from gate to semiconductor. At drop U and charge q, the field is (a2·U − d2·q)/Pg in layer 1 and F2 = (a1·U + d1·q)/Pg in layer 2. The abbreviations are Pg = a1·d2 + a2·d1 and Sg = g1·d2 + g2·d1.
-/

open Real

namespace ChargeRelaxationAtTheInterfaceOf

/-- The time derivative of the exponentially relaxing interface charge equals the conduction current density in layer 1 minus that in layer 2. -/
theorem interface_charge_rate_eq_current_difference (a1 a2 g1 g2 d1 d2 U time Pg Sg qinf qt : ℝ) (ha1 : 0 < a1) (ha2 : 0 < a2) (hg1 : 0 < g1)
    (hg2 : 0 < g2) (hd1 : 0 < d1) (hd2 : 0 < d2) (hU : 0 < U) (htime : 0 < time)
    (ePg : Pg = a1 * d2 + a2 * d1) (eSg : Sg = g1 * d2 + g2 * d1)
    (eqinf : qinf = U * (a2 * g1 - a1 * g2) / Sg)
    (eqt : qt = qinf * (1 - exp ((-time) * Sg / Pg))) :
    deriv (fun time ↦ U * (a2 * g1 - a1 * g2) / (g1 * d2 + g2 * d1) * (1 - exp ((-time) * (g1 * d2 + g2 * d1) / (a1 * d2 + a2 * d1)))) time = g1 * ((a2 * U - d2 * qt) / (a1 * d2 + a2 * d1)) - g2 * ((a1 * U + d1 * qt) / (a1 * d2 + a2 * d1)) := by
  subst eqt eqinf eSg ePg
  have hder : HasDerivAt (fun time ↦ U * (a2 * g1 - a1 * g2) / (g1 * d2 + g2 * d1) * (1 - exp ((-time) * (g1 * d2 + g2 * d1) / (a1 * d2 + a2 * d1)))) _ time :=
    ((((hasDerivAt_id' _).fun_neg.mul_const (g1 * d2 + g2 * d1)).div_const (a1 * d2 + a2 * d1)).exp.const_sub 1).const_mul (U * (a2 * g1 - a1 * g2) / (g1 * d2 + g2 * d1))
  rw [hder.deriv]
  field_simp
  ring

/-- When the interface charge has its long-time value qinf, the field in layer 1 is g2·U/Sg. -/
theorem layer1_field_at_final_charge (a1 a2 g1 g2 d1 d2 U Sg qinf : ℝ) (ha1 : 0 < a1) (ha2 : 0 < a2) (hg1 : 0 < g1)
    (hg2 : 0 < g2) (hd1 : 0 < d1) (hd2 : 0 < d2) (hU : 0 < U) (eSg : Sg = g1 * d2 + g2 * d1)
    (eqinf : qinf = U * (a2 * g1 - a1 * g2) / Sg) :
    (a2 * U - d2 * qinf) / (a1 * d2 + a2 * d1) = g2 * U / Sg := by
  subst eqinf eSg
  field_simp
  ring

/-- When the interface charge has its long-time value qinf, the field in layer 2 is g1·U/Sg. -/
theorem layer2_field_at_final_charge (a1 a2 g1 g2 d1 d2 U Sg qinf : ℝ) (ha1 : 0 < a1) (ha2 : 0 < a2) (hg1 : 0 < g1)
    (hg2 : 0 < g2) (hd1 : 0 < d1) (hd2 : 0 < d2) (hU : 0 < U) (eSg : Sg = g1 * d2 + g2 * d1)
    (eqinf : qinf = U * (a2 * g1 - a1 * g2) / Sg) :
    (a1 * U + d1 * qinf) / (a1 * d2 + a2 * d1) = g1 * U / Sg := by
  subst eqinf eSg
  field_simp
  ring

/-- With interface charge q and a potential drop of −q·d1/a1 across the bilayer, the field in layer 2 is zero. -/
theorem layer2_field_zero_at_flat_band_drop (a1 a2 d1 d2 q : ℝ) (ha1 : 0 < a1) (ha2 : 0 < a2) (hd1 : 0 < d1) (hd2 : 0 < d2)
    (hq : 0 < q) :
    (a1 * ((-q) * d1 / a1) + d1 * q) / (a1 * d2 + a2 * d1) = 0 := by
  field_simp
  ring

/-- The electric displacement in layer 2, divided by the series capacitance per area of the two layers, equals the potential drop U plus q·d1/a1. -/
theorem layer2_displacement_over_capacitance (a1 a2 d1 d2 U q Pg F2 : ℝ) (ha1 : 0 < a1) (ha2 : 0 < a2) (hd1 : 0 < d1) (hd2 : 0 < d2)
    (hU : 0 < U) (hq : 0 < q) (ePg : Pg = a1 * d2 + a2 * d1)
    (eF2 : F2 = (a1 * U + d1 * q) / Pg) :
    a2 * F2 * (d1 / a1 + d2 / a2) = U + q * d1 / a1 := by
  subst eF2 ePg
  field_simp
  ring

/-- The time constant Pg/Sg is the weighted mean of the dielectric relaxation times a1/g1 and a2/g2, with weights g1·d2 and g2·d1. -/
theorem time_constant_eq_weighted_mean_of_relaxation_times (a1 a2 g1 g2 d1 d2 Pg Sg : ℝ) (ha1 : 0 < a1) (ha2 : 0 < a2) (hg1 : 0 < g1) (hg2 : 0 < g2)
    (hd1 : 0 < d1) (hd2 : 0 < d2) (ePg : Pg = a1 * d2 + a2 * d1)
    (eSg : Sg = g1 * d2 + g2 * d1) :
    (g1 * d2 * (a1 / g1) + g2 * d1 * (a2 / g2)) / Sg = Pg / Sg := by
  subst eSg ePg
  field_simp

end ChargeRelaxationAtTheInterfaceOf
